import Mathlib

/-!
# Euler's relation for a sample entropy and the mean number of quanta in an Einstein solid

Let k be Boltzmann's constant, T the temperature, β = 1/kT, P the pressure and μ the chemical potential. The slopes of S/k, with S the entropy, with respect to energy, volume and particle number are β, βP and −βμ. For S homogeneous of first degree, Euler's relation gives S/k − βE + βμN = βPV. The first theorem treats the example S/k = N ln(V E^(3/2)/N^(5/2)). There Ee, Vv and Nn are the energy E, volume V and particle number N, taken as positive real numbers in fixed units.

The second theorem concerns an Einstein solid, made of distinguishable oscillators with energy quantum ε. There xx is x = βε, and 1/(exp xx − 1) is the mean number n of quanta per oscillator.
-/

open Real

namespace EulerSRelationForASample

/-- For S/k = N ln(V E^(3/2)/N^(5/2)) with positive E, V and N, Euler's relation holds in the form S − E ∂S/∂E − N ∂S/∂N = V ∂S/∂V. Each derivative is taken with the other two variables fixed. -/
theorem euler_relation_for_sample_entropy (Ee Vv Nn : ℝ) (hEe : 0 < Ee) (hVv : 0 < Vv) (hNn : 0 < Nn) :
    Nn * log (Vv * (√Ee) ^ 3 / (√Nn) ^ 5) - Ee * deriv (fun Ee ↦ Nn * log (Vv * (√Ee) ^ 3 / (√Nn) ^ 5)) Ee - Nn * deriv (fun Nn ↦ Nn * log (Vv * (√Ee) ^ 3 / (√Nn) ^ 5)) Nn = Vv * deriv (fun Vv ↦ Nn * log (Vv * (√Ee) ^ 3 / (√Nn) ^ 5)) Vv := by
  have hder1 : HasDerivAt (fun Ee ↦ Nn * log (Vv * (√Ee) ^ 3 / (√Nn) ^ 5)) _ Ee :=
    ((((((hasDerivAt_id' _).sqrt (by positivity)).fun_pow 3).const_mul Vv).div_const ((√Nn) ^ 5)).log (by positivity)).const_mul Nn
  have hder2 : HasDerivAt (fun Nn ↦ Nn * log (Vv * (√Ee) ^ 3 / (√Nn) ^ 5)) _ Nn :=
    (hasDerivAt_id' _).fun_mul (((hasDerivAt_const _ (Vv * (√Ee) ^ 3)).fun_div (((hasDerivAt_id' _).sqrt (by positivity)).fun_pow 5) (by positivity)).log (by positivity))
  have hder3 : HasDerivAt (fun Vv ↦ Nn * log (Vv * (√Ee) ^ 3 / (√Nn) ^ 5)) _ Vv :=
    ((((hasDerivAt_id' _).mul_const ((√Ee) ^ 3)).div_const ((√Nn) ^ 5)).log (by positivity)).const_mul Nn
  rw [hder1.deriv, hder2.deriv, hder3.deriv]
  grind

/-- For x > 0, the mean number of quanta per oscillator, n = 1/(exp(x) − 1), satisfies −dn/dx = n(1 + n). -/
theorem neg_deriv_mean_quanta_eq_n_mul_one_add_n (xx : ℝ) (hxx : 0 < xx) (hne : exp xx - 1 ≠ 0) :
    -deriv (fun xx ↦ 1 / (exp xx - 1)) xx = 1 / (exp xx - 1) * (1 + 1 / (exp xx - 1)) := by
  have hder : HasDerivAt (fun xx ↦ 1 / (exp xx - 1)) _ xx :=
    (hasDerivAt_const _ 1).fun_div ((hasDerivAt_id' _).exp.sub_const 1) hne
  rw [hder.deriv]
  field_simp
  ring

end EulerSRelationForASample
